import Mathlib

/-!
# Screening and conditioning of the discrete Poisson equation in a doped semiconductor slab

An n-type semiconductor slab has uniform donor density and fixed potentials at both faces. Its electrons follow Boltzmann statistics with a constant Fermi level. The Poisson equation is discretised on a uniform mesh and solved by Newton's method.

In neg_second_difference_of_parabola, a is the slab thickness, x the distance of a node from one face, and d the mesh spacing.

In deriv_boltzmann_electron_density, x is the electrostatic potential measured from the neutral state, s the thermal voltage (Boltzmann constant times temperature over elementary charge), and d the donor density.

In condition_number_ratio_unscreened_to_screened, p and q are the largest and smallest eigenvalues of the negative discrete second-derivative matrix, and w is 1/(Debye length)², the Debye length being taken at the donor density.
-/

open Real

namespace ScreeningAndConditioningOfTheDiscrete

/-- The negative discrete second derivative of the parabola x(a − x)/2, taken with mesh spacing d, is exactly 1. -/
theorem neg_second_difference_of_parabola (a x d : ℝ) (ha : 0 < a) (hx : 0 < x) (hd : 0 < d) :
    (-((x - d) * (a - x + d) - 2 * x * (a - x) + (x + d) * (a - x - d))) / (2 * d ^ 2) = 1 := by
  field_simp
  ring

/-- At a positive potential x, the derivative of the Boltzmann electron density d·exp(x/s) with respect to the potential is the local electron density divided by the thermal voltage s. -/
theorem deriv_boltzmann_electron_density (x s d : ℝ) (hx : 0 < x) (hs : 0 < s) (hd : 0 < d) :
    deriv (fun x ↦ d * exp (x / s)) x = d * exp (x / s) / s := by
  have hder : HasDerivAt (fun x ↦ d * exp (x / s)) _ x :=
    ((hasDerivAt_id' _).div_const s).exp.const_mul d
  rw [hder.deriv]
  ring

/-- The condition number without screening, p/q, divided by the one with uniform screening, (p + w)/(q + w), equals (1 + w/q)/(1 + w/p). -/
theorem condition_number_ratio_unscreened_to_screened (w p q : ℝ) (hw : 0 < w) (hp : 0 < p) (hq : 0 < q) :
    p / q / ((p + w) / (q + w)) = (1 + w / q) / (1 + w / p) := by
  field_simp

end ScreeningAndConditioningOfTheDiscrete
